import Mathlib

/-!
# Patch-potential field and mean pressure between conducting plates with one wavenumber

Two flat, connected conductors at z = 0 and z = ds bound a vacuum gap of width ds. Work-function patches give them surface potentials a·cos(kx) and b·cos(kx), respectively, with wavenumber k, signed amplitudes a and b, and x running along the plates. The solution of Laplace's equation in the gap is taken as given:
φ = [a·sinh(k(ds−z)) + b·sinh(kz)]·cos(kx)/sinh(k·ds).
Ez and Ex are the electric field's z and x components. Also given is the Maxwell-stress pressure, positive for attraction, with vacuum permittivity ε₀:
P = ε₀k²[a² + b² − 2ab·cosh(k·ds)]/(4·sinh²(k·ds)).
For random patches, a = ±√(2·v1) and b = ±√(2·v2), with independent, equally likely signs; v1 and v2 are the surface potentials' variances over the area. Tpp, Tpm, Tmp and Tmm are P/ε₀ for the four sign choices (p plus, m minus; first a, then b).
-/

open Real

namespace PatchPotentialFieldAndMeanPressure

/-- For positive x, z, k and ds, the field component −∂φ/∂z normal to the plates equals Ez = k·[a·cosh(k(ds−z)) − b·cosh(kz)]·cos(kx)/sinh(k·ds). -/
theorem normal_field_from_gap_potential (x z k ds a b Ez : ℝ) (hx : 0 < x) (hz : 0 < z) (hk : 0 < k) (hds : 0 < ds)
    (eEz : Ez = k * (a * cosh (k * (ds - z)) - b * cosh (k * z)) * cos (k * x) / sinh (k * ds)) :
    -deriv (fun z ↦ (a * sinh (k * (ds - z)) + b * sinh (k * z)) * cos (k * x) / sinh (k * ds)) z = Ez := by
  subst eEz
  have hder : HasDerivAt (fun z ↦ (a * sinh (k * (ds - z)) + b * sinh (k * z)) * cos (k * x) / sinh (k * ds)) _ z :=
    ((((((hasDerivAt_id' _).const_sub ds).const_mul k).sinh.const_mul a).fun_add (((hasDerivAt_id' _).const_mul k).sinh.const_mul b)).mul_const (cos (k * x))).div_const (sinh (k * ds))
  rw [hder.deriv]
  ring

/-- For positive x, z, k and ds, the field component −∂φ/∂x along the plates equals Ex = k·[a·sinh(k(ds−z)) + b·sinh(kz)]·sin(kx)/sinh(k·ds). -/
theorem tangential_field_from_gap_potential (x z k ds a b Ex : ℝ) (hx : 0 < x) (hz : 0 < z) (hk : 0 < k) (hds : 0 < ds)
    (eEx : Ex = k * (a * sinh (k * (ds - z)) + b * sinh (k * z)) * sin (k * x) / sinh (k * ds)) :
    -deriv (fun x ↦ (a * sinh (k * (ds - z)) + b * sinh (k * z)) * cos (k * x) / sinh (k * ds)) x = Ex := by
  subst eEx
  have hder : HasDerivAt (fun x ↦ (a * sinh (k * (ds - z)) + b * sinh (k * z)) * cos (k * x) / sinh (k * ds)) _ x :=
    (((hasDerivAt_id' _).const_mul k).cos.const_mul (a * sinh (k * (ds - z)) + b * sinh (k * z))).div_const (sinh (k * ds))
  rw [hder.deriv]
  ring

/-- For positive k, ds, v1 and v2, the average of P/ε₀ over the four equally likely sign configurations is k²(v1 + v2)/(2·sinh²(k·ds)). -/
theorem mean_pressure_over_four_sign_configurations (k ds v1 v2 Tmm Tmp Tpm Tpp : ℝ) (hk : 0 < k) (hds : 0 < ds) (hv1 : 0 < v1)
    (hv2 : 0 < v2)
    (eTmm : Tmm = k ^ 2 * ((-√(2 * v1)) ^ 2 + (-√(2 * v2)) ^ 2 - 2 * (-√(2 * v1)) * (-√(2 * v2)) * cosh (k * ds)) / (4 * (sinh (k * ds)) ^ 2))
    (eTmp : Tmp = k ^ 2 * ((-√(2 * v1)) ^ 2 + (√(2 * v2)) ^ 2 - 2 * (-√(2 * v1)) * √(2 * v2) * cosh (k * ds)) / (4 * (sinh (k * ds)) ^ 2))
    (eTpm : Tpm = k ^ 2 * ((√(2 * v1)) ^ 2 + (-√(2 * v2)) ^ 2 - 2 * √(2 * v1) * (-√(2 * v2)) * cosh (k * ds)) / (4 * (sinh (k * ds)) ^ 2))
    (eTpp : Tpp = k ^ 2 * ((√(2 * v1)) ^ 2 + (√(2 * v2)) ^ 2 - 2 * √(2 * v1) * √(2 * v2) * cosh (k * ds)) / (4 * (sinh (k * ds)) ^ 2)) :
    (Tpp + Tpm + Tmp + Tmm) / 4 = k ^ 2 * (v1 + v2) / (2 * (sinh (k * ds)) ^ 2) := by
  subst eTpp eTpm eTmp eTmm
  grind

end PatchPotentialFieldAndMeanPressure
